import Mathlib

/-!
# Field and capacitance of a depleted transistor collector with field-dependent electron velocity

Electrons drift in steady state through the fully depleted collector of a bipolar transistor, from the base edge at x = 0 to the subcollector at x = Wd. The problem is one-dimensional, without diffusion, generation or recombination. The inverse velocity is ka + kb·F, where F is the magnitude of the field, which points towards the base.

Jd is the collector current density, Nd the uniform donor density, q0 the elementary charge, ep the permittivity and Vt the total potential drop across the collector. F0 and Fx are the values of F at the base edge and at x. The abbreviations are aa = (Jd·ka − q0·Nd)/ep and kap = Jd·kb/ep.

With Wd fixed and the electron charge in the base independent of voltage, the collector–base capacitance per unit area is ep·∂F0/∂Vt at constant Jd.
-/

open Real

namespace FieldAndCapacitanceOfADepleted

/-- The exponential field profile in the collector satisfies Poisson's equation: its slope at x is (Jd·(ka + kb·Fx) − q0·Nd)/ep. -/
theorem collector_field_satisfies_poisson (x Wd Vt Jd ka kb ep Nd q0 aa kap F0 Fx : ℝ) (hx : 0 < x) (hWd : 0 < Wd) (hVt : 0 < Vt)
    (hJd : 0 < Jd) (hka : 0 < ka) (hkb : 0 < kb) (hep : 0 < ep) (hNd : 0 < Nd) (hq0 : 0 < q0)
    (hne : exp (kap * Wd) - 1 ≠ 0) (hne1 : exp (Jd * kb / ep * Wd) - 1 ≠ 0)
    (eaa : aa = (Jd * ka - q0 * Nd) / ep) (ekap : kap = Jd * kb / ep)
    (eF0 : F0 = (kap * Vt + aa * Wd) / (exp (kap * Wd) - 1) - aa / kap)
    (eFx : Fx = (F0 + aa / kap) * exp (kap * x) - aa / kap) :
    deriv (fun x ↦ ((Jd * kb / ep * Vt + (Jd * ka - q0 * Nd) / ep * Wd) / (exp (Jd * kb / ep * Wd) - 1) - (Jd * ka - q0 * Nd) / ep / (Jd * kb / ep) + (Jd * ka - q0 * Nd) / ep / (Jd * kb / ep)) * exp (Jd * kb / ep * x) - (Jd * ka - q0 * Nd) / ep / (Jd * kb / ep)) x = (Jd * (ka + kb * Fx) - q0 * Nd) / ep := by
  subst eFx eF0 ekap eaa
  have hder : HasDerivAt (fun x ↦ ((Jd * kb / ep * Vt + (Jd * ka - q0 * Nd) / ep * Wd) / (exp (Jd * kb / ep * Wd) - 1) - (Jd * ka - q0 * Nd) / ep / (Jd * kb / ep) + (Jd * ka - q0 * Nd) / ep / (Jd * kb / ep)) * exp (Jd * kb / ep * x) - (Jd * ka - q0 * Nd) / ep / (Jd * kb / ep)) _ x :=
    (((hasDerivAt_id' _).const_mul (Jd * kb / ep)).exp.const_mul ((Jd * kb / ep * Vt + (Jd * ka - q0 * Nd) / ep * Wd) / (exp (Jd * kb / ep * Wd) - 1) - (Jd * ka - q0 * Nd) / ep / (Jd * kb / ep) + (Jd * ka - q0 * Nd) / ep / (Jd * kb / ep))).sub_const ((Jd * ka - q0 * Nd) / ep / (Jd * kb / ep))
  rw [hder.deriv]
  field_simp
  ring

/-- The capacitance per unit area, obtained as ep times the derivative of the base-edge field with respect to Vt, equals Jd·kb/(exp(Jd·kb·Wd/ep) − 1). -/
theorem capacitance_from_base_edge_field (Wd Vt Jd ka kb ep Nd q0 : ℝ) (hWd : 0 < Wd) (hVt : 0 < Vt) (hJd : 0 < Jd) (hka : 0 < ka)
    (hkb : 0 < kb) (hep : 0 < ep) (hNd : 0 < Nd) (hq0 : 0 < q0)
    (hne : exp (Jd * kb / ep * Wd) - 1 ≠ 0) (hne1 : exp (Jd * kb * Wd / ep) - 1 ≠ 0) :
    ep * deriv (fun Vt ↦ (Jd * kb / ep * Vt + (Jd * ka - q0 * Nd) / ep * Wd) / (exp (Jd * kb / ep * Wd) - 1) - (Jd * ka - q0 * Nd) / ep / (Jd * kb / ep)) Vt = Jd * kb / (exp (Jd * kb * Wd / ep) - 1) := by
  have hder : HasDerivAt (fun Vt ↦ (Jd * kb / ep * Vt + (Jd * ka - q0 * Nd) / ep * Wd) / (exp (Jd * kb / ep * Wd) - 1) - (Jd * ka - q0 * Nd) / ep / (Jd * kb / ep)) _ Vt :=
    ((((hasDerivAt_id' _).const_mul (Jd * kb / ep)).add_const ((Jd * ka - q0 * Nd) / ep * Wd)).div_const (exp (Jd * kb / ep * Wd) - 1)).sub_const ((Jd * ka - q0 * Nd) / ep / (Jd * kb / ep))
  rw [hder.deriv]
  field_simp

end FieldAndCapacitanceOfADepleted
